import Mathlib

/-!
# Cusp conditions for the local energy of two Coulomb particles

Two particles with reduced mass mu and charge product q = q₁q₂ approach each other in d ≥ 2 dimensions, interacting through q/r at distance r (Hartree atomic units). Near the meeting point, the trial function Ψ is rˡ(1 + G·r) times a spherical harmonic of degree l, plus a harmonic polynomial of degree l + 1 and higher-order terms. Thus G is the logarithmic slope of the radial factor left after removing rˡ. Along directions where the degree-l harmonic is nonzero, the local energy HΨ/Ψ behaves as kap/r + O(1). The cusp value G0 is the slope at which the pole coefficient kap vanishes. Zs is the charge of a clamped nucleus, and b > 0 is the free parameter of the Jastrow factor exp(G·r/(1 + b·r)). The theorems check algebra and calculus steps; the expansion of the local energy is taken as given.
-/

open Real

namespace CuspConditionsForTheLocalEnergy

/-- With the cusp value G0 = 2·mu·q/(d − 1 + 2l), the pole coefficient kap = (d − 1 + 2l)(G0 − G)/(2·mu) equals the Coulomb coefficient q minus the kinetic term (d − 1 + 2l)·G/(2·mu). -/
theorem pole_coefficient_eq_coulomb_minus_slope_term (G q mu d l G0 kap : ℝ) (hmu : 0 < mu) (hd : 0 < d) (hne : d - 1 + 2 * l ≠ 0)
    (eG0 : G0 = 2 * mu * q / (d - 1 + 2 * l))
    (ekap : kap = (d - 1 + 2 * l) * (G0 - G) / (2 * mu)) :
    kap = q - (d - 1 + 2 * l) * G / (2 * mu) := by
  subst ekap eG0
  field_simp

/-- For an electron and a clamped nucleus (mu = 1, q = −Zs) with l = 0 in d = 3, the cusp value 2·mu·q/(d − 1 + 2l) equals −Zs. -/
theorem electron_nucleus_cusp_value_in_three_dimensions (Zs : ℝ) (hZs : 0 < Zs) :
    2 * 1 * (-Zs) / (3 - 1 + 2 * 0) = -Zs := by
  ring

/-- For an electron and a clamped nucleus (mu = 1, q = −Zs) with l = 0 in d = 2, the cusp value 2·mu·q/(d − 1 + 2l) equals −2·Zs. -/
theorem electron_nucleus_cusp_value_in_two_dimensions (Zs : ℝ) (hZs : 0 < Zs) :
    2 * 1 * (-Zs) / (2 - 1 + 2 * 0) = (-2) * Zs := by
  ring

/-- For every b > 0, the derivative of the Jastrow factor exp(G·r/(1 + b·r)) with respect to r at r = 0 equals G. -/
theorem jastrow_slope_at_contact_independent_of_b (G b : ℝ) (hb : 0 < b) (hne : 1 + b * 0 ≠ 0) :
    deriv (fun r ↦ exp (G * r / (1 + b * r))) 0 = G := by
  have hder : HasDerivAt (fun r ↦ exp (G * r / (1 + b * r))) _ 0 :=
    (((hasDerivAt_id' _).const_mul G).fun_div (((hasDerivAt_id' _).const_mul b).const_add 1) (by positivity)).exp
  rw [hder.deriv]
  norm_num

end CuspConditionsForTheLocalEnergy
